import Mathlib

/-!
# Coefficients of the Brillouin function and of the mean-field magnetisation near the Curie temperature

Spins of length S on a lattice are coupled by ferromagnetic nearest-neighbour Heisenberg exchange and treated in the mean-field approximation at zero field. In the theorems, ss is S, taken as any positive real number. The reduced magnetisation m = ⟨Sᶻ⟩/S obeys m = B_S(x) with x = m·T_c/(b₁T), where T is the temperature and T_c the Curie temperature. The Brillouin function is B_S(x) = p·coth(px) − q·coth(qx), with p = (2S+1)/(2S) and q = 1/(2S). For small x, B_S(x) = b₁x − b₃x³ + O(x⁵), where b₁ = (p² − q²)/3 = (S+1)/(3S) and b₃ = (p⁴ − q⁴)/45. Just below T_c, self-consistency then gives m² = (b₁³/b₃)(1 − T/T_c) to leading order. These expansions are taken as given; the theorems prove the algebra that expresses b₃ and b₁³/b₃ in terms of S.
-/

open Real

namespace CoefficientsOfTheBrillouinFunctionAnd

/-- For S > 0, the coefficient b₃ = (p⁴ − q⁴)/45 of −x³ in the Brillouin function, with p = (2S+1)/(2S) and q = 1/(2S), equals (S+1)(2S²+2S+1)/(90S³). -/
theorem brillouin_cubic_coefficient_in_terms_of_spin (ss : ℝ) (hss : 0 < ss) :
    (((2 * ss + 1) / (2 * ss)) ^ 4 - (1 / (2 * ss)) ^ 4) / 45 = (ss + 1) * (2 * ss ^ 2 + 2 * ss + 1) / (90 * ss ^ 3) := by
  field_simp
  ring

/-- For S > 0, with b₁ = (S+1)/(3S) and b₃ = (S+1)(2S²+2S+1)/(90S³), the ratio b₁³/b₃, which is the coefficient of 1 − T/T_c in m² just below the Curie temperature, equals 10(S+1)²/[3(2S²+2S+1)]. -/
theorem squared_magnetisation_coefficient_in_terms_of_spin (ss : ℝ) (hss : 0 < ss) :
    ((ss + 1) / (3 * ss)) ^ 3 / ((ss + 1) * (2 * ss ^ 2 + 2 * ss + 1) / (90 * ss ^ 3)) = 10 * (ss + 1) ^ 2 / (3 * (2 * ss ^ 2 + 2 * ss + 1)) := by
  field_simp
  ring

end CoefficientsOfTheBrillouinFunctionAnd
